import Mathlib

/-!
# Pre-edge contrast and compression of cubic SrTiO₃

Linearly polarised X-rays excite Ti 1s electrons of cubic SrTiO₃ into empty 3d orbitals. Polarisation and wavevector lie in the (001) plane, with the polarisation at an angle φ to a cube axis. The quadrupole peak of the t₂g orbitals then has the area A cos² 2φ, where A is its largest value. An energy window holds this whole peak, none of the e_g peak, and a dipole background independent of φ. The background area divided by A is b, so the window area in units of A is b + cos² 2φ; the arguments 0 and π/2 of the cosine are values of 2φ.

Under hydrostatic pressure p, the volume of the crystal's unit cell divided by its value at zero pressure is taken as exp(−p/K), where K is the bulk modulus, assumed independent of pressure.
-/

open Real

namespace PreEdgeContrastAndCompressionOf

/-- The window areas at φ = 0 and φ = π/4 have a contrast, their difference divided by their sum, of 1/(1 + 2b). -/
theorem t2g_window_contrast_with_dipole_background (b : ℝ) (hb : 0 < b) (hne : b + (cos 0) ^ 2 + (b + (cos (π / 2)) ^ 2) ≠ 0) :
    (b + (cos 0) ^ 2 - (b + (cos (π / 2)) ^ 2)) / (b + (cos 0) ^ 2 + (b + (cos (π / 2)) ^ 2)) = 1 / (1 + 2 * b) := by
  simp
  ring

/-- For the relative cell volume exp(−p/K), minus the volume divided by its derivative with respect to pressure equals K. -/
theorem bulk_modulus_of_exponential_volume_law (p K : ℝ) (hp : 0 < p) (hK : 0 < K) (hne : deriv (fun p ↦ exp ((-p) / K)) p ≠ 0) :
    (-exp ((-p) / K)) / deriv (fun p ↦ exp ((-p) / K)) p = K := by
  have hder : HasDerivAt (fun p ↦ exp ((-p) / K)) _ p :=
    ((hasDerivAt_id' _).fun_neg.div_const K).exp
  rw [hder.deriv]
  field_simp

end PreEdgeContrastAndCompressionOf
